import Mathlib

/-!
# The exchange-correlation hole at fractional electron number

Ground states with M and M+1 electrons are mixed with probabilities 1−w and w. The exchange-correlation hole n_xc is defined by P(r,r′) = n(r)[n(r′) + n_xc(r,r′)], with density n and pair density P; for K electrons, P integrates over r′ to (K−1)n.

Unless stated otherwise, A and B are the M- and (M+1)-electron densities at r, and A2 and B2 those at r′. For the exchange hole, A is the density of the fully occupied orbitals, and B = |φ_h(r)|², where orbital φ_h has occupation w. For dissociated Li₂⁺, M = 2, w = 1/2, and r, r′ lie on different fragments. In the uniform gas, y is the Fermi wavenumber times |r−r′|; b0, b1 are the spherical Bessel functions j₀(y), j₁(y). In the fragment energy A + Bw − A2·w²/2, A2 is the Coulomb integral J = ∬|φ_h(r)|²|φ_h(r′)|²/|r−r′|.
-/

open Real

namespace TheExchangeCorrelationHoleAtFractional

/-- The mixture's integrated pair density (1−w)(M−1)A + wMB, divided by its density n = (1−w)A + wB and reduced by the mean electron number M + w, gives the hole sum −1 + w(1−w)(B−A)/n. -/
theorem hole_sum_of_mixture (w M A B : ℝ) (hw : 0 < w) (hM : 0 < M) (hA : 0 < A) (hB : 0 < B)
    (hne : (1 - w) * A + w * B ≠ 0) :
    ((1 - w) * (M - 1) * A + w * M * B) / ((1 - w) * A + w * B) - (M + w) = (-1) + w * (1 - w) * (B - A) / ((1 - w) * A + w * B) := by
  field_simp
  ring

/-- The weighted mean of the two states' density products at r and r′ exceeds the product of the mixture's densities by w(1−w)(B−A)(B2−A2). -/
theorem mean_density_product_minus_product_of_means (w A B A2 B2 : ℝ) (hw : 0 < w) (hA : 0 < A) (hB : 0 < B) (hA2 : 0 < A2) (hB2 : 0 < B2) :
    (1 - w) * A * A2 + w * B * B2 - ((1 - w) * A + w * B) * ((1 - w) * A2 + w * B2) = w * (1 - w) * (B - A) * (B2 - A2) := by
  ring

/-- The variance of the electron number in the mixture is w(1−w). -/
theorem electron_number_variance (w M : ℝ) (hw : 0 < w) (hM : 0 < M) :
    (1 - w) * M ^ 2 + w * (M + 1) ^ 2 - (M + w) ^ 2 = w * (1 - w) := by
  ring

/-- With one orbital of occupation w and density n = A + wB, the exchange-hole sum −(A + w²B)/n equals −1 + w(1−w)B/n. -/
theorem exchange_hole_sum_with_fractional_occupation (w A B : ℝ) (hw : 0 < w) (hA : 0 < A) (hB : 0 < B) :
    (-(A + w ^ 2 * B)) / (A + w * B) = (-1) + w * (1 - w) * B / (A + w * B) := by
  field_simp
  ring

/-- For y > 0, the derivative of y(j₀² + j₁²) with respect to y is j₀² − 3j₁². -/
theorem deriv_y_mul_bessel_square_sum (y b0 b1 : ℝ) (hy : 0 < y) (eb0 : b0 = sin y / y) (eb1 : b1 = sin y / y ^ 2 - cos y / y) :
    deriv (fun y ↦ y * ((sin y / y) ^ 2 + (sin y / y ^ 2 - cos y / y) ^ 2)) y = b0 ^ 2 - 3 * b1 ^ 2 := by
  subst eb1 eb0
  have hder : HasDerivAt (fun y ↦ y * ((sin y / y) ^ 2 + (sin y / y ^ 2 - cos y / y) ^ 2)) _ y :=
    (hasDerivAt_id' _).fun_mul ((((hasDerivAt_id' _).sin.fun_div (hasDerivAt_id' _) (by positivity)).fun_pow 2).fun_add ((((hasDerivAt_id' _).sin.fun_div ((hasDerivAt_id' _).fun_pow 2) (by positivity)).fun_sub ((hasDerivAt_id' _).cos.fun_div (hasDerivAt_id' _) (by positivity))).fun_pow 2))
  rw [hder.deriv]
  grind

/-- For y > 0, the derivative of j₀² + j₁² with respect to y is −4j₁²/y. -/
theorem deriv_bessel_square_sum (y b1 : ℝ) (hy : 0 < y) (eb1 : b1 = sin y / y ^ 2 - cos y / y) :
    deriv (fun y ↦ (sin y / y) ^ 2 + (sin y / y ^ 2 - cos y / y) ^ 2) y = (-4) * b1 ^ 2 / y := by
  subst eb1
  have hder : HasDerivAt (fun y ↦ (sin y / y) ^ 2 + (sin y / y ^ 2 - cos y / y) ^ 2) _ y :=
    (((hasDerivAt_id' _).sin.fun_div (hasDerivAt_id' _) (by positivity)).fun_pow 2).fun_add ((((hasDerivAt_id' _).sin.fun_div ((hasDerivAt_id' _).fun_pow 2) (by positivity)).fun_sub ((hasDerivAt_id' _).cos.fun_div (hasDerivAt_id' _) (by positivity))).fun_pow 2)
  rw [hder.deriv]
  grind

/-- For r and r′ on different fragments of dissociated Li₂⁺, the pair density (B·A2 + A·B2)/2 minus the product of the densities (A+B)(A2+B2)/4 equals −(B−A)(B2−A2)/4. -/
theorem interfragment_pair_density_minus_density_product (A B A2 B2 : ℝ) (hA : 0 < A) (hB : 0 < B) (hA2 : 0 < A2) (hB2 : 0 < B2) :
    (B * A2 + A * B2) / 2 - (A + B) * (A2 + B2) / 4 = (-(B - A)) * (B2 - A2) / 4 := by
  ring

/-- For an energy E(w) = A + Bw − A2·w²/2 with positive A, B and A2, the combination 2E(1/2) − E(0) − E(1) equals A2/4. The constant and linear terms drop out, and the quadratic Fock term −w²J/2 contributes +J/4. -/
theorem quadratic_fock_term_contributes_quarter_coulomb_integral (A B A2 : ℝ) (hA : 0 < A) (hB : 0 < B) (hA2 : 0 < A2) :
    2 * (A + B * (1 / 2) - (1 / 2) ^ 2 * A2 / 2) - (A + B * 0 - 0 ^ 2 * A2 / 2) - (A + B * 1 - 1 ^ 2 * A2 / 2) = A2 / 4 := by
  ring

end TheExchangeCorrelationHoleAtFractional
